import Mathlib

/-!
# Bloch equations of a double quantum dot in polar angles

An electron in a double quantum dot is modelled as a two-level system without environment, with Hamiltonian H = ħ(Γσz + ωσx). In the theorems, g is Γ = ε/(2ħ), where ε is the left site energy minus the right one, and w is ω = J/ħ, where J > 0 is the constant tunnel coupling. The Bloch vector is (x, y, z) = (sin θ cos φ, sin θ sin φ, cos θ). Here th is the polar angle θ, ph is the azimuth φ, and ya is the component y. The real numbers thdot and phdot stand for the time derivatives dθ/dt and dφ/dt. The angular equations of motion away from the poles, dθ/dt = −2ω sin φ and dφ/dt = 2Γ − 2ω cot θ cos φ, enter as hypotheses. Time derivatives of x and z are written out by the chain rule.
-/

open Real

namespace BlochEquationsOfADoubleQuantum

/-- For θ > 0 with sin θ ≠ 0, the equations of motion for θ and φ make the chain-rule expression for dx/dt, with x = sin θ cos φ, equal to −2Γy. -/
theorem angle_rates_give_bloch_x_rate (w th g ph phdot thdot ya : ℝ) (hw : 0 < w) (hth : 0 < th) (hne : sin th ≠ 0)
    (ephdot : phdot = 2 * g - 2 * w * cos th * cos ph / sin th)
    (ethdot : thdot = (-2) * w * sin ph) (eya : ya = sin th * sin ph) :
    deriv (fun th ↦ sin th * cos ph) th * thdot + deriv (fun ph ↦ sin th * cos ph) ph * phdot = (-2) * g * ya := by
  subst eya ethdot ephdot
  have hder1 : HasDerivAt (fun th ↦ sin th * cos ph) _ th :=
    (hasDerivAt_id' _).sin.mul_const (cos ph)
  have hder2 : HasDerivAt (fun ph ↦ sin th * cos ph) _ ph :=
    (hasDerivAt_id' _).cos.const_mul (sin th)
  rw [hder1.deriv, hder2.deriv]
  field_simp
  ring

/-- For θ > 0, the equation dθ/dt = −2ω sin φ makes the chain-rule expression for dz/dt, with z = cos θ, equal to 2ωy. -/
theorem polar_angle_rate_gives_bloch_z_rate (w th ph thdot ya : ℝ) (hw : 0 < w) (hth : 0 < th) (ethdot : thdot = (-2) * w * sin ph)
    (eya : ya = sin th * sin ph) :
    deriv (fun th ↦ cos th) th * thdot = 2 * w * ya := by
  subst eya ethdot
  have hder : HasDerivAt (fun th ↦ cos th) _ th :=
    (hasDerivAt_id' _).cos
  rw [hder.deriv]
  ring

end BlochEquationsOfADoubleQuantum
